import Mathlib

/-!
# Second-order free energy at fixed mean particle number: the Kohn–Luttinger term and the degenerate shell of square H₄

Interacting fermions are treated to second order at fixed mean particle number; b = β = 1/T. The chemical potential μ shifts at first order by m1, adding m1·c1 − m1²·c2/2 to the second-order free energy. Here c1 = ∂Ω₁/∂μ and c2 = ∂N₀/∂μ (Ω₁: first-order grand potential, N₀: unperturbed particle number). In the Fermi occupation, x is μ and y the level energy. In the continuum bound, y is the half-width η of a window of excitation energies around zero.

Square H₄ is a four-site Hubbard model with hopping −t, on-site repulsion U and four electrons on average, at T ≪ 2t. Its Fermi level is a half-filled shell of four spin orbitals with self-energy U/2. There y is U in the anomalous-term theorems and t in the two-body theorems. Phase space and process counts are given; b, y, c1, c2 are assumed positive.
-/

open Real

namespace SecondOrderFreeEnergyAtFixed

/-- The contribution m1·c1 − m1²·c2/2 to the second-order free energy has zero derivative with respect to the shift m1 at m1 = c1/c2 = (∂Ω₁/∂μ)/(∂N₀/∂μ). -/
theorem free_energy_stationary_in_chemical_potential_shift (c1 c2 : ℝ) (hc1 : 0 < c1) (hc2 : 0 < c2) :
    deriv (fun m1 ↦ m1 * c1 - m1 ^ 2 * c2 / 2) (c1 / c2) = 0 := by
  have hder : HasDerivAt (fun m1 ↦ m1 * c1 - m1 ^ 2 * c2 / 2) _ (c1 / c2) :=
    ((hasDerivAt_id' _).mul_const c1).fun_sub ((((hasDerivAt_id' _).fun_pow 2).mul_const c2).div_const 2)
  rw [hder.deriv]
  grind

/-- At m1 = c1/c2, the contribution of the chemical potential shift equals c1²/(2·c2), that is (∂Ω₁/∂μ)²/(2 ∂N₀/∂μ). -/
theorem chemical_potential_shift_term_at_stationary_point (c1 c2 : ℝ) (hc1 : 0 < c1) (hc2 : 0 < c2) :
    c1 / c2 * c1 - (c1 / c2) ^ 2 * c2 / 2 = c1 ^ 2 / (2 * c2) := by
  field_simp
  ring

/-- The Fermi occupation f of a level of positive energy y has the derivative βf(1 − f) with respect to the chemical potential x. -/
theorem fermi_occupation_deriv_chemical_potential (b y x : ℝ) (hb : 0 < b) (hy : 0 < y) :
    deriv (fun x ↦ 1 / (exp (b * (y - x)) + 1)) x = b * (1 / (exp (b * (y - x)) + 1)) * (1 - 1 / (exp (b * (y - x)) + 1)) := by
  have hder : HasDerivAt (fun x ↦ 1 / (exp (b * (y - x)) + 1)) _ x :=
    (hasDerivAt_const _ 1).fun_div ((((hasDerivAt_id' _).const_sub y).const_mul b).exp.add_const 1) (by positivity)
  rw [hder.deriv]
  field_simp
  ring

/-- The leading-order continuum bound on two-body terms with excitation energy within ±η, per unit of the bound on the density of squared matrix elements, is the product of 1/8, β, the width 2η and the phase space (2π²/3)T³. This product equals (π²/6)ηT², with y = η. -/
theorem continuum_bound_linear_in_window_width (b y : ℝ) (hb : 0 < b) (hy : 0 < y) :
    1 / 8 * b * 2 * y * (2 * π ^ 2 / 3) / b ^ 3 = π ^ 2 * y / (6 * b ^ 2) := by
  field_simp
  ring

/-- For four shell spin orbitals with self-energy U/2 and f(1 − f) = 1/4, the Kohn–Luttinger anomalous term −(β/2)(U/2)²·4·(1/4) equals −βU²/8, with y = U. -/
theorem square_h4_anomalous_term_value (b y : ℝ) (hb : 0 < b) (hy : 0 < y) :
    (-(b / 2)) * (y / 2) ^ 2 * 4 * (1 / 4) = (-b) * y ^ 2 / 8 := by
  ring

/-- In square H₄, the anomalous term and the chemical potential shift term, evaluated with ∂Ω₁/∂μ = βU/2 and ∂N₀/∂μ = β, add to zero. Here y = U. -/
theorem square_h4_anomalous_term_cancels_shift_term (b y : ℝ) (hb : 0 < b) (hy : 0 < y) :
    (-(b / 2)) * (y / 2) ^ 2 * 4 * (1 / 4) + (y / 2 * b) ^ 2 / (2 * b) = 0 := by
  field_simp
  ring

/-- In square H₄, the second-order two-body sum divided by U², over the processes with excitation energies 0, 4t and 8t and the reverses of the last two kinds, equals −β/64 − 7/(128t), with y = t. The first term comes from the zero-energy processes within the shell, and the second is the regular part. -/
theorem square_h4_two_body_sum_eq_shell_plus_regular (b y : ℝ) (hb : 0 < b) (hy : 0 < y) :
    (-(1 / 32)) * (8 * b / 16 + 2 * ((2 + 2 + 8) / 4 / (4 * y) + 1 / (8 * y))) = (-b) / 64 - 7 / (128 * y) := by
  ring

/-- The ratio of the magnitudes of the shell term and the regular part, β/64 and 7/(128t) after division by U², is 2βt/7 = 2t/(7T), with y = t. -/
theorem square_h4_two_body_shell_to_regular_ratio (b y : ℝ) (hb : 0 < b) (hy : 0 < y) :
    b / 64 / (7 / (128 * y)) = 2 * b * y / 7 := by
  field_simp
  ring

end SecondOrderFreeEnergyAtFixed
